import Mathlib

/-!
# Electron response in the high-frequency capacitance of an inverted MOS surface

A uniformly doped p-type semiconductor with Boltzmann statistics is inverted at its surface. A small high-frequency signal moves the electrons in depth, while their total excess number stays fixed. The holes follow in equilibrium with the bulk.

u is the surface band bending in units of k_BT/q, positive when the bands bend down, and rr = n₀/p₀ is the ratio of the bulk electron density to the bulk hole density. The surface electron density is modelled as n₀ + n₀e^(−v)(e^u − 1), where v is the electron quasi-Fermi parameter, uniform in depth and zero in the dc state. The number y is defined by dv/du = 1/(1 + y) at v = 0, with the electron number fixed, and is taken as positive.
-/

open Real

namespace ElectronResponseInTheHighFrequency

/-- In the numerator of the semiconductor capacitance, the electron term at fixed v and the term from the response of v to the band bending combine into the single fraction rr((e^u − 1)y + u)/(1 + y). -/
theorem capacitance_electron_terms_combine (u rr y : ℝ) (hu : 0 < u) (hrr : 0 < rr) (hy : 0 < y) :
    rr * (exp u - 1) - rr * (exp u - u - 1) / (1 + y) = rr * ((exp u - 1) * y + u) / (1 + y) := by
  field_simp
  ring

/-- The change of the surface electron density per change of u, in units of n₀, is e^u − (e^u − 1)/(1 + y), which equals (y e^u + 1)/(1 + y). -/
theorem surface_electron_density_response (u y : ℝ) (hu : 0 < u) (hy : 0 < y) :
    exp u - (exp u - 1) / (1 + y) = (y * exp u + 1) / (1 + y) := by
  field_simp
  ring

end ElectronResponseInTheHighFrequency
